import Mathlib

/-!
# Biaxial modulus of a cubic film with [001] or [111] grains

A linearly elastic cubic film on a rigid substrate has a traction-free top face and [001] or [111] along its normal z. Its in-plane strain is es = ε_xx = ε_yy. Ks = (C₁₁ + 2C₁₂)/3 is the bulk modulus; Cp = (C₁₁ − C₁₂)/2 and Cq = C₄₄ are the shear moduli; mus stands for Cp in [001] grains and Cq in [111] grains. All moduli are positive.

The following are taken as given. With d = ε_zz − es, the elastic energy density is w = Ks(3·es + d)²/2 + (2/3)·mus·d². The free face lets d take the minimising value dmin = −9·Ks·es/(3·Ks + 4·mus). The biaxial modulus M, defined by σ_xx = σ_yy = M·es, then satisfies w = M·es². Alternatively, Hooke's law gives 1/M = 2/(9·Ks) + 1/(6·mus), the sum of a volumetric and a shear compliance.
-/

open Real

namespace BiaxialModulusOfACubicFilm

/-- When ε_zz − es takes the value dmin, the trace of the strain, 3·es + dmin, equals 12·mus·es/(3·Ks + 4·mus). -/
theorem volume_strain_of_relaxed_film (Ks mus es dmin : ℝ) (hKs : 0 < Ks) (hmus : 0 < mus)
    (edmin : dmin = (-9) * Ks * es / (3 * Ks + 4 * mus)) :
    3 * es + dmin = 12 * mus * es / (3 * Ks + 4 * mus) := by
  subst edmin
  field_simp
  ring

/-- At d = dmin, the volumetric and shear parts of the elastic energy density add up to 18·Ks·mus·es²/(3·Ks + 4·mus). -/
theorem elastic_energy_density_of_relaxed_film (Ks mus es dmin : ℝ) (hKs : 0 < Ks) (hmus : 0 < mus)
    (edmin : dmin = (-9) * Ks * es / (3 * Ks + 4 * mus)) :
    Ks * (3 * es + dmin) ^ 2 / 2 + 2 * mus * dmin ^ 2 / 3 = 18 * Ks * mus * es ^ 2 / (3 * Ks + 4 * mus) := by
  subst edmin
  field_simp
  ring

/-- The reciprocal of the biaxial compliance 2/(9·Ks) + 1/(6·mus) equals 18·Ks·mus/(3·Ks + 4·mus). -/
theorem biaxial_modulus_from_compliance (Ks mus : ℝ) (hKs : 0 < Ks) (hmus : 0 < mus) :
    1 / (2 / (9 * Ks) + 1 / (6 * mus)) = 18 * Ks * mus / (3 * Ks + 4 * mus) := by
  field_simp
  ring

/-- With the biaxial modulus 18·Ks·mus/(3·Ks + 4·mus), the value for [001] grains (mus = Cp) minus that for [111] grains (mus = Cq) equals 54·Ks²·(Cp − Cq)/[(3·Ks + 4·Cp)(3·Ks + 4·Cq)]. -/
theorem biaxial_modulus_difference_001_minus_111 (Ks Cp Cq : ℝ) (hKs : 0 < Ks) (hCp : 0 < Cp) (hCq : 0 < Cq) :
    18 * Ks * Cp / (3 * Ks + 4 * Cp) - 18 * Ks * Cq / (3 * Ks + 4 * Cq) = 54 * Ks ^ 2 * (Cp - Cq) / ((3 * Ks + 4 * Cp) * (3 * Ks + 4 * Cq)) := by
  field_simp
  ring

end BiaxialModulusOfACubicFilm
